import Mathlib

/-!
# Bias ramp for constant ion energy on an insulating wafer

Ions of constant current density Jx charge a leak-free insulating stack (series capacitance Cd) on a planar electrode. Charges and capacitances are per area; t is time. With electrode potential V, plasma potential Vp and sheath voltage U, which sets the ion energy, the surface charge is σ = −Q+Cd(Vp−U−V). A sheath of uniform charge density rho and thickness sx has U = rho·sx²/(2·ep) and charge Q = rho·sx = k√U; ep is the vacuum permittivity. Ua and V0 are initial values of U and V; b is U's t² coefficient; m and p are the time slopes of the electrode and plasma potentials. For a fixed sheath of geometric capacitance Cs, the surface potential change w minimises G = Cd(w−dV)²/2+Cs·w²/2−qs·w, where dV is the electrode potential change and qs the deposited charge. The theorems' variables, except dV, are taken positive.
-/

open Real

namespace BiasRampForConstantIonEnergy

/-- For the particular waveforms U = Ua + b·t² and V = m·t at constant plasma potential, the surface charge changes at the rate −(Cd + k/(2√U))·dU/dt − Cd·dV/dt. Here k/(2√U) is the differential sheath capacitance, dU/dt = 2·b·t and dV/dt = m. -/
theorem surface_charge_rate_for_quadratic_sheath_voltage (t k b m Cd Ua Vp : ℝ) (ht : 0 < t) (hk : 0 < k) (hb : 0 < b) (hm : 0 < m) (hCd : 0 < Cd)
    (hUa : 0 < Ua) (hVp : 0 < Vp) :
    deriv (fun t ↦ (-k) * √(Ua + b * t ^ 2) + Cd * (Vp - (Ua + b * t ^ 2) - m * t)) t = (-(Cd + k / (2 * √(Ua + b * t ^ 2)))) * 2 * b * t - Cd * m := by
  have hder : HasDerivAt (fun t ↦ (-k) * √(Ua + b * t ^ 2) + Cd * (Vp - (Ua + b * t ^ 2) - m * t)) _ t :=
    ((((((hasDerivAt_id' _).fun_pow 2).const_mul b).const_add Ua).sqrt (by positivity)).const_mul (-k)).fun_add (((((((hasDerivAt_id' _).fun_pow 2).const_mul b).const_add Ua).const_sub Vp).fun_sub ((hasDerivAt_id' _).const_mul m)).const_mul Cd)
  rw [hder.deriv]
  ring

/-- With the sheath voltage constant at Ua, a constant plasma potential and the electrode ramp V = V0 − Jx·t/Cd, the surface charge grows at a rate equal to the ion current density Jx. -/
theorem surface_charge_rate_equals_ion_current_under_ramp (t k Cd Jx Ua Vp V0 : ℝ) (ht : 0 < t) (hk : 0 < k) (hCd : 0 < Cd) (hJx : 0 < Jx)
    (hUa : 0 < Ua) (hVp : 0 < Vp) (hV0 : 0 < V0) :
    deriv (fun t ↦ (-k) * √Ua + Cd * (Vp - Ua - (V0 - Jx * t / Cd))) t = Jx := by
  have hder : HasDerivAt (fun t ↦ (-k) * √Ua + Cd * (Vp - Ua - (V0 - Jx * t / Cd))) _ t :=
    ((((((hasDerivAt_id' _).const_mul Jx).div_const Cd).const_sub V0).const_sub (Vp - Ua)).const_mul Cd).const_add ((-k) * √Ua)
  rw [hder.deriv]
  field_simp

/-- For a sheath of uniform charge density, the differential capacitance, written as the ratio of the derivatives of Q and U with respect to the thickness sx, equals ep/sx. -/
theorem uniform_sheath_differential_capacitance (rho sx ep : ℝ) (hrho : 0 < rho) (hsx : 0 < sx) (hep : 0 < ep)
    (hne : deriv (fun sx ↦ rho * sx ^ 2 / (2 * ep)) sx ≠ 0) :
    deriv (fun sx ↦ rho * sx) sx / deriv (fun sx ↦ rho * sx ^ 2 / (2 * ep)) sx = ep / sx := by
  have hder1 : HasDerivAt (fun sx ↦ rho * sx) _ sx :=
    (hasDerivAt_id' _).const_mul rho
  have hder2 : HasDerivAt (fun sx ↦ rho * sx ^ 2 / (2 * ep)) _ sx :=
    (((hasDerivAt_id' _).fun_pow 2).const_mul rho).div_const (2 * ep)
  rw [hder1.deriv, hder2.deriv]
  field_simp
  ring

/-- The derivative of G with respect to the surface potential change w equals Cd + Cs times the difference between w and (Cd·dV + qs)/(Cd + Cs). -/
theorem functional_derivative_in_surface_potential_change (w Cd Cs qs dV : ℝ) (hw : 0 < w) (hCd : 0 < Cd) (hCs : 0 < Cs) (hqs : 0 < qs) :
    deriv (fun w ↦ Cd * (w - dV) ^ 2 / 2 + Cs * w ^ 2 / 2 - qs * w) w = (Cd + Cs) * (w - (Cd * dV + qs) / (Cd + Cs)) := by
  have hder : HasDerivAt (fun w ↦ Cd * (w - dV) ^ 2 / 2 + Cs * w ^ 2 / 2 - qs * w) _ w :=
    ((((((hasDerivAt_id' _).sub_const dV).fun_pow 2).const_mul Cd).div_const 2).fun_add ((((hasDerivAt_id' _).fun_pow 2).const_mul Cs).div_const 2)).fun_sub ((hasDerivAt_id' _).const_mul qs)
  rw [hder.deriv]
  field_simp
  ring

/-- If the plasma potential rises as Vp + p·t, the sheath voltage is constant at Ua and the electrode is ramped with slope p − Jx/Cd, the surface charge grows at a rate equal to the ion current density Jx. -/
theorem surface_charge_rate_equals_ion_current_with_drifting_plasma_potential (t k p Cd Jx Ua Vp V0 : ℝ) (ht : 0 < t) (hk : 0 < k) (hp : 0 < p) (hCd : 0 < Cd)
    (hJx : 0 < Jx) (hUa : 0 < Ua) (hVp : 0 < Vp) (hV0 : 0 < V0) :
    deriv (fun t ↦ (-k) * √Ua + Cd * (Vp + p * t - Ua - (V0 + (p - Jx / Cd) * t))) t = Jx := by
  have hder : HasDerivAt (fun t ↦ (-k) * √Ua + Cd * (Vp + p * t - Ua - (V0 + (p - Jx / Cd) * t))) _ t :=
    ((((((hasDerivAt_id' _).const_mul p).const_add Vp).sub_const Ua).fun_sub (((hasDerivAt_id' _).const_mul (p - Jx / Cd)).const_add V0)).const_mul Cd).const_add ((-k) * √Ua)
  rw [hder.deriv]
  field_simp
  ring

end BiasRampForConstantIonEnergy
